import Mathlib

/-!
# Hubbard dimer with intersite repulsion: total energy and comparison of third and fourth order

Two electrons occupy two sites with hopping t, on-site repulsion U and intersite repulsion V, all positive. The Hartree–Fock reference fills the bonding orbital and has energy −2t+Jc. Jc = (U+V)/2 and Kx = (U−V)/2 are the Coulomb and exchange integrals between the bonding and antibonding orbitals. Dl = 4t+2V is minus the energy denominator of the double excitation.

The perturbation series uses H(λ) = H₀+λ(H−H₀), with H₀ the sum of the Fock operators. The following are taken as given. The lower even-singlet eigenvalue, measured from the reference's diagonal element, is E_c(λ) = (Dl−2Vλ)/2 − √((Dl−2Vλ)²/4+λ²Kx²), and E_c(1) is the correlation energy. The third- and fourth-order energies are E⁽³⁾ = −2V·Kx²/Dl² ≤ 0 and E⁽⁴⁾ = Kx²(Kx²−4V²)/Dl³, so that E⁽⁴⁾−|E⁽³⁾| = (Kx²/Dl³)(Kx²−4V²−2·Dl·V).
-/

open Real

namespace HubbardDimerWithIntersiteRepulsionTotal

/-- The Hartree–Fock energy −2t + Jc plus the correlation energy E_c(1) equals Jc − √(4t² + Kx²). -/
theorem hartree_fock_plus_correlation_energy_closed_form (t U V Jc Kx : ℝ) (ht : 0 < t) (hU : 0 < U) (hV : 0 < V) (eJc : Jc = (U + V) / 2)
    (eKx : Kx = (U - V) / 2) :
    (-2) * t + Jc + ((4 * t + 2 * V - 2 * V * 1) / 2 - √((4 * t + 2 * V - 2 * V * 1) ^ 2 / 4 + 1 ^ 2 * ((U - V) / 2) ^ 2)) = Jc - √(4 * t ^ 2 + Kx ^ 2) := by
  subst eKx eJc
  ring

/-- Four times the factor Kx² − 4V² − 2·Dl·V, which multiplies Kx²/Dl³ in E⁽⁴⁾ − |E⁽³⁾|, equals (U − V)² − 32(t + V)V. -/
theorem fourth_minus_abs_third_order_factor_in_model_parameters (t U V Dl Kx : ℝ) (ht : 0 < t) (hU : 0 < U) (hV : 0 < V) (eDl : Dl = 4 * t + 2 * V)
    (eKx : Kx = (U - V) / 2) :
    4 * (Kx ^ 2 - 4 * V ^ 2 - 2 * Dl * V) = (U - V) ^ 2 - 32 * (t + V) * V := by
  subst eKx eDl
  ring

end HubbardDimerWithIntersiteRepulsionTotal
